import Mathlib

/-!
# Film-controlled breakthrough of a packed bed with a rectangular isotherm

Gas carrying a reactive component at concentration cc flows at superficial velocity uu through a fresh, uniform, isothermal bed of length ll and void fraction ee, in plug flow. Uptake is irreversible and film-controlled: the loading q per bed volume grows at rate kk·c (c: local concentration) until it reaches the capacity qq.

z is depth, tc clock time, and tl = tc−ee·z/uu local time. n = kk·ll/uu counts transfer units, tₛ = qq·ll/(uu·cc) is the stoichiometric time, and the inlet layer saturates at t₁ = tₛ/n. Afterwards the profile ahead of the saturation front is c/cc = q/qq = exp(kk·cc·tl/qq−1−kk·z/uu).

The outlet limit is f·cc, and lam = ln(1/f). Dilution multiplies the flow by mm1 and divides the feed concentration by mm1, with kk and the permitted outlet concentration fixed; n, lam and t₁ denote undiluted values.
-/

open Real

namespace FilmControlledBreakthroughOfAPacked

/-- The profiles before the inlet layer saturates, c = cc·exp(−kk·z/uu) and q = kk·cc·tl·exp(−kk·z/uu), satisfy the mass balance in local time, uu·∂c/∂z = −∂q/∂tl. -/
theorem initial_profiles_satisfy_mass_balance (z tl uu kk cc : ℝ) (hz : 0 < z) (htl : 0 < tl) (huu : 0 < uu) (hkk : 0 < kk)
    (hcc : 0 < cc) :
    uu * deriv (fun z ↦ cc * exp ((-kk) * z / uu)) z = -deriv (fun tl ↦ kk * cc * tl * exp ((-kk) * z / uu)) tl := by
  have hder1 : HasDerivAt (fun z ↦ cc * exp ((-kk) * z / uu)) _ z :=
    (((hasDerivAt_id' _).const_mul (-kk)).div_const uu).exp.const_mul cc
  have hder2 : HasDerivAt (fun tl ↦ kk * cc * tl * exp ((-kk) * z / uu)) _ tl :=
    ((hasDerivAt_id' _).const_mul (kk * cc)).mul_const (exp ((-kk) * z / uu))
  rw [hder1.deriv, hder2.deriv]
  field_simp

/-- The profile ahead of the saturation front satisfies the film rate law ∂q/∂tl = kk·c. -/
theorem front_profile_satisfies_rate_law (z tl uu kk qq cc : ℝ) (hz : 0 < z) (htl : 0 < tl) (huu : 0 < uu) (hkk : 0 < kk)
    (hqq : 0 < qq) (hcc : 0 < cc) :
    deriv (fun tl ↦ qq * exp (kk * cc * tl / qq - 1 - kk * z / uu)) tl = kk * cc * exp (kk * cc * tl / qq - 1 - kk * z / uu) := by
  have hder : HasDerivAt (fun tl ↦ qq * exp (kk * cc * tl / qq - 1 - kk * z / uu)) _ tl :=
    (((((hasDerivAt_id' _).const_mul (kk * cc)).div_const qq).sub_const 1).sub_const (kk * z / uu)).exp.const_mul qq
  rw [hder.deriv]
  field_simp

/-- Written in clock time, the profile ahead of the front satisfies the mass balance that includes accumulation in the voids, ee·∂c/∂tc + uu·∂c/∂z = −∂q/∂tc. -/
theorem front_profile_satisfies_clock_time_balance (z tc ee uu kk qq cc : ℝ) (hz : 0 < z) (htc : 0 < tc) (hee : 0 < ee) (huu : 0 < uu)
    (hkk : 0 < kk) (hqq : 0 < qq) (hcc : 0 < cc) :
    ee * deriv (fun tc ↦ cc * exp (kk * cc * (tc - ee * z / uu) / qq - 1 - kk * z / uu)) tc + uu * deriv (fun z ↦ cc * exp (kk * cc * (tc - ee * z / uu) / qq - 1 - kk * z / uu)) z = -deriv (fun tc ↦ qq * exp (kk * cc * (tc - ee * z / uu) / qq - 1 - kk * z / uu)) tc := by
  have hder1 : HasDerivAt (fun tc ↦ cc * exp (kk * cc * (tc - ee * z / uu) / qq - 1 - kk * z / uu)) _ tc :=
    ((((((hasDerivAt_id' _).sub_const (ee * z / uu)).const_mul (kk * cc)).div_const qq).sub_const 1).sub_const (kk * z / uu)).exp.const_mul cc
  have hder2 : HasDerivAt (fun z ↦ cc * exp (kk * cc * (tc - ee * z / uu) / qq - 1 - kk * z / uu)) _ z :=
    ((((((((hasDerivAt_id' _).const_mul ee).div_const uu).const_sub tc).const_mul (kk * cc)).div_const qq).sub_const 1).fun_sub (((hasDerivAt_id' _).const_mul kk).div_const uu)).exp.const_mul cc
  have hder3 : HasDerivAt (fun tc ↦ qq * exp (kk * cc * (tc - ee * z / uu) / qq - 1 - kk * z / uu)) _ tc :=
    ((((((hasDerivAt_id' _).sub_const (ee * z / uu)).const_mul (kk * cc)).div_const qq).sub_const 1).sub_const (kk * z / uu)).exp.const_mul qq
  rw [hder1.deriv, hder2.deriv, hder3.deriv]
  field_simp
  ring

/-- At the outlet z = ll, the profile ahead of the front takes the form c/cc = exp[n·(tl/tₛ − 1) − 1]. -/
theorem outlet_curve_in_transfer_units (tl uu kk qq cc ll : ℝ) (htl : 0 < tl) (huu : 0 < uu) (hkk : 0 < kk) (hqq : 0 < qq)
    (hcc : 0 < cc) (hll : 0 < ll) :
    exp (kk * cc * tl / qq - 1 - kk * ll / uu) = exp (kk * ll / uu * (tl / (qq * ll / (uu * cc)) - 1) - 1) := by
  field_simp
  ring

/-- At tl/tₛ = 1 − (lam − 1)/n, the exponent n·(tl/tₛ − 1) − 1 of the outlet curve equals −lam, the logarithm of the permitted fraction f. -/
theorem outlet_exponent_at_service_time (n lam : ℝ) (hn : 0 < n) (hlam : 0 < lam) :
    n * (1 - (lam - 1) / n - 1) - 1 = -lam := by
  field_simp
  ring

/-- For the feed cc·(1 + sin tl), with dose D = cc·(tl + 1 − cos tl), put E = exp(kk·D/qq − 1 − kk·z/uu). The loading q = qq·E and the concentration c = cc·(1 + sin tl)·E satisfy the rate law ∂q/∂tl = kk·c. -/
theorem sinusoidal_feed_profile_satisfies_rate_law (z tl uu kk qq cc : ℝ) (hz : 0 < z) (htl : 0 < tl) (huu : 0 < uu) (hkk : 0 < kk)
    (hqq : 0 < qq) (hcc : 0 < cc) :
    deriv (fun tl ↦ qq * exp (kk * cc * (tl + 1 - cos tl) / qq - 1 - kk * z / uu)) tl = kk * cc * (1 + sin tl) * exp (kk * cc * (tl + 1 - cos tl) / qq - 1 - kk * z / uu) := by
  have hder : HasDerivAt (fun tl ↦ qq * exp (kk * cc * (tl + 1 - cos tl) / qq - 1 - kk * z / uu)) _ tl :=
    (((((((hasDerivAt_id' _).add_const 1).fun_sub (hasDerivAt_id' _).cos).const_mul (kk * cc)).div_const qq).sub_const 1).sub_const (kk * z / uu)).exp.const_mul qq
  rw [hder.deriv]
  field_simp
  ring

/-- For the feed cc·(1 + sin tl), the profiles c = cc·(1 + sin tl)·E and q = qq·E, with E = exp(kk·cc·(tl + 1 − cos tl)/qq − 1 − kk·z/uu), satisfy the mass balance uu·∂c/∂z = −∂q/∂tl. -/
theorem sinusoidal_feed_profile_satisfies_mass_balance (z tl uu kk qq cc : ℝ) (hz : 0 < z) (htl : 0 < tl) (huu : 0 < uu) (hkk : 0 < kk)
    (hqq : 0 < qq) (hcc : 0 < cc) :
    uu * deriv (fun z ↦ cc * (1 + sin tl) * exp (kk * cc * (tl + 1 - cos tl) / qq - 1 - kk * z / uu)) z = -deriv (fun tl ↦ qq * exp (kk * cc * (tl + 1 - cos tl) / qq - 1 - kk * z / uu)) tl := by
  have hder1 : HasDerivAt (fun z ↦ cc * (1 + sin tl) * exp (kk * cc * (tl + 1 - cos tl) / qq - 1 - kk * z / uu)) _ z :=
    ((((hasDerivAt_id' _).const_mul kk).div_const uu).const_sub (kk * cc * (tl + 1 - cos tl) / qq - 1)).exp.const_mul (cc * (1 + sin tl))
  have hder2 : HasDerivAt (fun tl ↦ qq * exp (kk * cc * (tl + 1 - cos tl) / qq - 1 - kk * z / uu)) _ tl :=
    (((((((hasDerivAt_id' _).add_const 1).fun_sub (hasDerivAt_id' _).cos).const_mul (kk * cc)).div_const qq).sub_const 1).sub_const (kk * z / uu)).exp.const_mul qq
  rw [hder1.deriv, hder2.deriv]
  field_simp
  ring

/-- With the diluted feed the bed has n/mm1 transfer units. At tl/tₛ = 1 − mm1·(lam − ln mm1 − 1)/n, the exponent of its outlet curve equals −(lam − ln mm1), the logarithm of the permitted fraction of the diluted feed concentration. -/
theorem diluted_outlet_exponent_at_service_time (n lam mm1 : ℝ) (hn : 0 < n) (hlam : 0 < lam) (hmm1 : 0 < mm1) :
    n / mm1 * (1 - mm1 * (lam - log mm1 - 1) / n - 1) - 1 = -(lam - log mm1) := by
  field_simp
  ring

/-- In units of t₁, the service-time expression for twofold dilution, n − 2·(lam − ln 2 − 1), minus the undiluted one, n − (lam − 1), equals −(lam − 1 − 2·ln 2). -/
theorem service_time_change_on_twofold_dilution (n lam : ℝ) (hn : 0 < n) (hlam : 0 < lam) :
    n - 2 * (lam - log 2 - 1) - (n - (lam - 1)) = -(lam - 1 - 2 * log 2) := by
  ring

end FilmControlledBreakthroughOfAPacked
